import Mathlib

/-!
# The fourth virial coefficient in Mayer and Ree–Hoover form

Identical classical particles interact through a central pair potential φ, with Boltzmann factors eij = exp(−φ(rij)/kT) and bounded, absolutely integrable Mayer functions fij = eij−1 (f12, …, f34). The three rings on four particles are Ca = f12·f23·f34·f14, Cb and Cc. The Ree–Hoover integrand wRH integrates to 8B₄, where B₄ is the fourth virial coefficient.

With particle 1 fixed, D1, D3, D4, D5 and D6 are the integrals of f12, f12·f23·f13, Ca, Ca·f13 and Ca·f13·f24 over the other positions. Ks equals D6; Ms and Qs are the integrals of Ca·f13·e24 and Ca·e13·e24.

The following is taken as given. The pressure in powers of the activity z, p/kT = Σbₙzⁿ, has b₂ = D1/2, b₃ = (3D1²+D3)/6 and b₄ = (16D1³+12D1·D3+3D4+6D5+D6)/24. Eliminating z gives B₄ = −20b₂³+18b₂b₃−3b₄. Inserting 1 = eij−fij for unbonded pairs gives D4 = Qs−2Ms+Ks and D5 = Ms−Ks.
-/

open Real

namespace TheFourthVirialCoefficientInMayer

/-- With the cluster coefficients written in terms of graph integrals, −20b₂³ + 18b₂b₃ − 3b₄ equals the Mayer form −(3D4 + 6D5 + D6)/8. The terms containing D1 and D3 cancel. -/
theorem fourth_virial_cluster_combination_eq_mayer_form (D1 D3 D4 D5 D6 : ℝ) :
    (-20) * (D1 / 2) ^ 3 + 18 * (D1 / 2) * (3 * D1 ^ 2 + D3) / 6 - 3 * (16 * D1 ^ 3 + 12 * D1 * D3 + 3 * D4 + 6 * D5 + D6) / 24 = (-(3 * D4 + 6 * D5 + D6)) / 8 := by
  ring

/-- Substituting D4 = Qs − 2Ms + Ks, D5 = Ms − Ks and D6 = Ks into the Mayer form gives the Ree–Hoover form Ks/4 − 3Qs/8. The integral Ms cancels. -/
theorem mayer_form_eq_ree_hoover_form (Qs Ms Ks : ℝ) :
    (-(3 * (Qs - 2 * Ms + Ks) + 6 * (Ms - Ks) + Ks)) / 8 = Ks / 4 - 3 * Qs / 8 := by
  ring

/-- Let wRH be twice the complete graph of six f bonds minus the three rings, each ring multiplied by the factors e = 1 + f of its two diagonals. Then wRH equals minus the sum of ten Mayer graphs: the three rings, the six rings with one diagonal f bond, and the complete graph. -/
theorem neg_sum_of_ten_mayer_graphs_eq_ree_hoover_integrand (f12 f13 f14 f23 f24 f34 Ca Cb Cc wRH : ℝ) (eCa : Ca = f12 * f23 * f34 * f14)
    (eCb : Cb = f12 * f24 * f34 * f13) (eCc : Cc = f13 * f23 * f24 * f14)
    (ewRH : wRH = 2 * Ca * f13 * f24 - Ca * (1 + f13) * (1 + f24) - Cb * (1 + f14) * (1 + f23) - Cc * (1 + f12) * (1 + f34)) :
    -(Ca * (1 + f13 + f24) + Cb * (1 + f14 + f23) + Cc * (1 + f12 + f34) + Ca * f13 * f24) = wRH := by
  subst ewRH eCc eCb eCa
  ring

end TheFourthVirialCoefficientInMayer
